import Mathlib

/-!
# Resistance of a hemispherical shell with a sector of altered resistivity

An ohmic conductor fills the half-shell between two concentric hemispherical contacts above an insulating plane. Both contacts are equipotentials without resistance of their own. The resistivity is ρ everywhere except in a sector that runs from contact to contact, where it is ρ·(1 + et). Here et is the relative change of the resistivity in the sector, a pure number, and w is the fraction of the solid angle of the half-shell that the sector fills.

The potential depends on the radius alone, so the sector and the rest conduct in parallel. With R the resistance for uniform resistivity ρ and R′ the resistance with the altered sector, this gives the premise R′/R = 1/(1 − w + w/(1 + et)).
-/

open Real

namespace ResistanceOfAHemisphericalShellWith

/-- For a raised resistivity in the sector (et > 0), the relative change of the resistance, (R′ − R)/R, equals w·et/(1 + (1 − w)·et). -/
theorem relative_resistance_change_of_altered_sector (et w : ℝ) (het : 0 < et) (hw : 0 < w) (hne : 1 - w + w / (1 + et) ≠ 0)
    (hne1 : 1 + (1 - w) * et ≠ 0) :
    1 / (1 - w + w / (1 + et)) - 1 = w * et / (1 + (1 - w) * et) := by
  grind

/-- The derivative of the resistance ratio R′/R with respect to et, taken at uniform resistivity (et = 0), equals the solid-angle fraction w of the sector. -/
theorem deriv_resistance_ratio_at_uniform_resistivity (w : ℝ) (hw : 0 < w) (hne : 1 - w + w / (1 + 0) ≠ 0) :
    deriv (fun et ↦ 1 / (1 - w + w / (1 + et))) 0 = w := by
  have hder : HasDerivAt (fun et ↦ 1 / (1 - w + w / (1 + et))) _ 0 :=
    (hasDerivAt_const _ 1).fun_div (((hasDerivAt_const _ w).fun_div ((hasDerivAt_id' _).const_add 1) (by positivity)).const_add (1 - w)) (by positivity)
  rw [hder.deriv]
  ring

end ResistanceOfAHemisphericalShellWith
